import Mathlib

/-!
# Effective charge and transference number of a salt with neutral ion pairs

In an electrolyte, a singly charged cation and anion are each either free or bound in a neutral pair. Free ions and pairs move independently in a solvent at rest, obey the Nernst–Einstein relation and exchange rapidly, so electrophoretic NMR observes population averages. Pairs diffuse but do not drift.

The free fraction is al. The diffusion coefficients of the free cation, free anion and pair are Da, Db and Dq. The averaged diffusion coefficients are Dca = al·Da + (1 − al)·Dq for the cation and Dan = al·Db + (1 − al)·Dq for the anion.

The effective charge number is μkT/(eD), with averaged mobility μ, averaged diffusion coefficient D, thermal energy kT and elementary charge e. For the cation it equals al·Da/Dca. The cation transference number, its share of the current, is Da/(Da + Db). The theorems are algebraic identities between these expressions.
-/

open Real

namespace EffectiveChargeAndTransferenceNumberOf

/-- The cation's effective charge number al·Da/Dca minus the free fraction al equals al·(1 − al)·(Da − Dq)/Dca, where Da − Dq is the difference between the diffusion coefficients of the free cation and the pair. -/
theorem cation_effective_charge_minus_free_fraction (Da Dq al Dca : ℝ) (hDa : 0 < Da) (hDq : 0 < Dq) (hal : 0 < al) (hne : Dca ≠ 0)
    (eDca : Dca = al * Da + (1 - al) * Dq) :
    al * Da / Dca - al = al * (1 - al) * (Da - Dq) / Dca := by
  subst eDca
  field_simp
  ring

/-- One minus the cation's effective charge number, multiplied by its averaged diffusion coefficient Dca, equals the pairs' contribution (1 − al)·Dq to that coefficient. -/
theorem cation_charge_deficit_times_diffusion_eq_pair_contribution (Da Dq al Dca : ℝ) (hDa : 0 < Da) (hDq : 0 < Dq) (hal : 0 < al) (hne : Dca ≠ 0)
    (eDca : Dca = al * Da + (1 - al) * Dq) :
    (1 - al * Da / Dca) * Dca = (1 - al) * Dq := by
  subst eDca
  field_simp
  ring

/-- The ratio Dca/(Dca + Dan) of averaged diffusion coefficients minus the cation transference number Da/(Da + Db) equals (1 − al)·Dq·(Db − Da)/((Dca + Dan)·(Da + Db)). -/
theorem diffusion_ratio_minus_cation_transference_number (Da Db Dq al Dan Dca : ℝ) (hDa : 0 < Da) (hDb : 0 < Db) (hDq : 0 < Dq) (hal : 0 < al)
    (hne : Dca + Dan ≠ 0) (hne1 : (Dca + Dan) * (Da + Db) ≠ 0)
    (eDan : Dan = al * Db + (1 - al) * Dq) (eDca : Dca = al * Da + (1 - al) * Dq) :
    Dca / (Dca + Dan) - Da / (Da + Db) = (1 - al) * Dq * (Db - Da) / ((Dca + Dan) * (Da + Db)) := by
  subst eDca eDan
  field_simp
  ring

end EffectiveChargeAndTransferenceNumberOf
